import Mathlib

/-!
# Potential and Field between a Flat and a Sinusoidally Rough Conductor Wall

Two conductor walls at different, constant potentials face each other across a uniform, charge-free dielectric. The flat wall lies at y = 0 and has potential zero. The other wall has a sinusoidal roughness of amplitude a and wave number q (2π divided by the wavelength), and s is the mean spacing. The coordinate x runs along the walls in the direction of the roughness, and y runs across the gap.

A factor t scales the roughness, so that the rough wall lies at y = s − t·a·cos(qx). To first order in the roughness, the potential divided by the mean field E₀ (the potential difference divided by s) is taken as y + t·a·cos(qx)·sinh(qy)/sinh(qs). The actual roughness has t = 1.
-/

open Real

namespace PotentialAndFieldBetweenAFlat

/-- The first-order potential, evaluated on the displaced rough wall, has zero derivative with respect to the roughness scale t at t = 0. The wall potential therefore does not change to first order in the roughness. -/
theorem rough_wall_equipotential_to_first_order (a q s x : ℝ) (ha : 0 < a) (hq : 0 < q) (hs : 0 < s) (hx : 0 < x) :
    deriv (fun t ↦ s - t * a * cos (q * x) + t * (a * cos (q * x) * sinh (q * (s - t * a * cos (q * x))) / sinh (q * s))) 0 = 0 := by
  have hder : HasDerivAt (fun t ↦ s - t * a * cos (q * x) + t * (a * cos (q * x) * sinh (q * (s - t * a * cos (q * x))) / sinh (q * s))) _ 0 :=
    ((((hasDerivAt_id' _).mul_const a).mul_const (cos (q * x))).const_sub s).fun_add ((hasDerivAt_id' _).fun_mul (((((((hasDerivAt_id' _).mul_const a).mul_const (cos (q * x))).const_sub s).const_mul q).sinh.const_mul (a * cos (q * x))).div_const (sinh (q * s))))
  rw [hder.deriv]
  field_simp
  ring

/-- At the flat wall, the y-derivative of the roughness term of the potential, divided by E₀, is a·q·cos(qx)/sinh(qs). This is the first-order change of the field there relative to the mean field. -/
theorem flat_wall_relative_field_perturbation (a q s x : ℝ) (ha : 0 < a) (hq : 0 < q) (hs : 0 < s) (hx : 0 < x) :
    deriv (fun y ↦ a * cos (q * x) * sinh (q * y) / sinh (q * s)) 0 = a * q * cos (q * x) / sinh (q * s) := by
  have hder : HasDerivAt (fun y ↦ a * cos (q * x) * sinh (q * y) / sinh (q * s)) _ 0 :=
    (((hasDerivAt_id' _).const_mul q).sinh.const_mul (a * cos (q * x))).div_const (sinh (q * s))
  rw [hder.deriv]
  simp
  ring

end PotentialAndFieldBetweenAFlat
